import Mathlib

/-!
# Force constants of a two-coordinate symmetry block with given harmonic wavenumbers

Small harmonic vibrations in a molecular symmetry block with two coordinates are described by Wilson's symmetric matrices G (known, positive definite) and F (force constants). The eigenvalues of GF are la = λ₁ and lb = λ₂ (the lower one), where λₖ = (2πcν̃ₖ)² for wavenumbers ν̃ₖ and speed of light c. They fix F up to an angle ph = φ, which sets the forms of the modes.

Write ga = G₁₁, gb = G₂₂, gc = G₁₂ = √(G₁₁G₂₂) sin χ, with ch = χ assumed positive here, dd = D = G₁₁G₂₂ − G₁₂², lm = λ̄ = (λ₁ + λ₂)/2, ld = δ = (λ₁ − λ₂)/2 and s22 = F₂₂. The theorems take as given the expressions

F₂₂ = (G₁₁/D)(λ̄ − δ cos 2φ),
F₁₂ = (√(G₁₁G₂₂)/D)(δ sin(2φ + χ) − λ̄ sin χ).
-/

open Real

namespace ForceConstantsOfATwoCoordinate

/-- The expression for the diagonal force constant F₂₂ rearranges to λ̄ − D·F₂₂/G₁₁ = δ cos 2φ. -/
theorem f22_rearranged_for_cos_two_phi (ga gb la lb ph ch gc dd ld lm s22 : ℝ) (hga : 0 < ga) (hgb : 0 < gb) (hla : 0 < la)
    (hlb : 0 < lb) (hch : 0 < ch) (hne : dd ≠ 0) (egc : gc = √(ga * gb) * sin ch)
    (edd : dd = ga * gb - gc ^ 2) (eld : ld = (la - lb) / 2) (elm : lm = (la + lb) / 2)
    (es22 : s22 = ga / dd * (lm - ld * cos (2 * ph))) :
    lm - dd * s22 / ga = ld * cos (2 * ph) := by
  subst es22 elm eld edd egc
  grind

/-- At φ = 0, the expression for the diagonal force constant F₂₂ equals λ₂G₁₁/D. -/
theorem f22_at_phi_zero (ga gb la lb ch gc dd : ℝ) (hga : 0 < ga) (hgb : 0 < gb) (hla : 0 < la) (hlb : 0 < lb)
    (hch : 0 < ch) (hne : ga * gb - (√(ga * gb) * sin ch) ^ 2 ≠ 0) (hne1 : dd ≠ 0)
    (egc : gc = √(ga * gb) * sin ch) (edd : dd = ga * gb - gc ^ 2) :
    ga / (ga * gb - (√(ga * gb) * sin ch) ^ 2) * ((la + lb) / 2 - (la - lb) / 2 * cos (2 * 0)) = lb * ga / dd := by
  subst edd egc
  simp
  ring

/-- At φ = 0, the expression for the interaction constant F₁₂ equals −λ₂G₁₂/D. -/
theorem f12_at_phi_zero (ga gb la lb ch gc dd : ℝ) (hga : 0 < ga) (hgb : 0 < gb) (hla : 0 < la) (hlb : 0 < lb)
    (hch : 0 < ch) (hne : ga * gb - (√(ga * gb) * sin ch) ^ 2 ≠ 0) (hne1 : dd ≠ 0)
    (egc : gc = √(ga * gb) * sin ch) (edd : dd = ga * gb - gc ^ 2) :
    √(ga * gb) / (ga * gb - (√(ga * gb) * sin ch) ^ 2) * ((la - lb) / 2 * sin (2 * 0 + ch) - (la + lb) / 2 * sin ch) = (-lb) * gc / dd := by
  subst edd egc
  ring

end ForceConstantsOfATwoCoordinate
